import Mathlib

/-!
# Pass duration in a reciprocating spatial ALD reactor

In spatial atomic layer deposition, a flat coupon moves back and forth beneath a fixed gas head. It crosses the head at constant speed v, travelling a distance p from first entry to complete exit, where p is the coupon length plus the head length. Clear of the head, it reverses from velocity +v to −v at constant acceleration of magnitude q. One pass is one crossing plus one reversal and lasts p / v + 2 * v / q, where p / v is the crossing time and 2 * v / q the reversal time. Derivatives are taken with respect to the speed v, with p and q held fixed.
-/

open Real

namespace PassDurationInAReciprocatingSpatial

/-- For positive travel, acceleration and speed, the derivative of the pass duration with respect to speed is 2 / q − p / v². -/
theorem deriv_pass_duration_wrt_speed (p q v : ℝ) (hp : 0 < p) (hq : 0 < q) (hv : 0 < v) :
    deriv (fun v ↦ p / v + 2 * v / q) v = 2 / q - p / v ^ 2 := by
  have hder : HasDerivAt (fun v ↦ p / v + 2 * v / q) _ v :=
    ((hasDerivAt_const _ p).fun_div (hasDerivAt_id' _) (by positivity)).fun_add (((hasDerivAt_id' _).const_mul 2).div_const q)
  rw [hder.deriv]
  ring

/-- For positive travel and acceleration, the derivative of the pass duration with respect to speed is zero at the speed √(p * q / 2). -/
theorem deriv_pass_duration_eq_zero_at_sqrt_half_travel_mul_acceleration (p q : ℝ) (hp : 0 < p) (hq : 0 < q) :
    deriv (fun v ↦ p / v + 2 * v / q) (√(p * q / 2)) = 0 := by
  have hder : HasDerivAt (fun v ↦ p / v + 2 * v / q) _ (√(p * q / 2)) :=
    ((hasDerivAt_const _ p).fun_div (hasDerivAt_id' _) (by positivity)).fun_add (((hasDerivAt_id' _).const_mul 2).div_const q)
  rw [hder.deriv]
  field_simp
  rw [Real.sq_sqrt (by positivity)]
  ring

end PassDurationInAReciprocatingSpatial
